import Mathlib

/-!
# Approach to magnetic saturation in the half-filled Hubbard chain

Consider an infinite Hubbard chain at zero temperature with one electron per site, hopping ts > 0 and on-site repulsion Us > 0, in a Zeeman field h = g·μB·B. Let y be the density of reversed spins, m = 1 − 2y the magnetisation relative to saturation, and Ws = √(Us² + 16·ts²); the first theorem allows any positive Ws. The following results are taken as given. The saturation field is h_c = Ws − Us. The Bethe-ansatz energy per site, without the Zeeman term, is f(y) = −h_c·y + 2π²·ts²·y³·(1 + Ws·y/Us)/(3·Ws) + O(y⁵). Just below saturation h = −f′(y), so h_c − h is the derivative of f(y) + h_c·y with respect to y. To leading order m = 1 − A·√(1 − h/h_c), with amplitude A = √(2·Ws·h_c)/(π·ts).
-/

open Real

namespace ApproachToMagneticSaturationInThe

/-- The cubic and quartic terms of the energy per site, 2π²·ts²·y³·(1 + Ws·y/Us)/(3·Ws), have the derivative 2π²·ts²·y²·(1 + 4·Ws·y/(3·Us))/Ws with respect to the density y of reversed spins. -/
theorem deriv_of_cubic_and_quartic_energy_terms (ts Us Ws y : ℝ) (hts : 0 < ts) (hUs : 0 < Us) (hWs : 0 < Ws) (hy : 0 < y) :
    deriv (fun y ↦ 2 * π ^ 2 * ts ^ 2 * y ^ 3 * (1 + Ws * y / Us) / (3 * Ws)) y = 2 * π ^ 2 * ts ^ 2 * y ^ 2 * (1 + 4 * Ws * y / (3 * Us)) / Ws := by
  have hder : HasDerivAt (fun y ↦ 2 * π ^ 2 * ts ^ 2 * y ^ 3 * (1 + Ws * y / Us) / (3 * Ws)) _ y :=
    ((((hasDerivAt_id' _).fun_pow 3).const_mul (2 * π ^ 2 * ts ^ 2)).fun_mul ((((hasDerivAt_id' _).const_mul Ws).div_const Us).const_add 1)).div_const (3 * Ws)
  rw [hder.deriv]
  ring

/-- With Ws = √(Us² + 16·ts²) written out, the squared amplitude A² = 2·Ws·(Ws − Us)/(π·ts)² equals (16/π²)·2·Ws/(Ws + Us). -/
theorem two_forms_of_squared_amplitude_agree (ts Us : ℝ) (hts : 0 < ts) (hUs : 0 < Us) :
    2 * √(Us ^ 2 + 16 * ts ^ 2) * (√(Us ^ 2 + 16 * ts ^ 2) - Us) / (π * ts) ^ 2 = 16 / π ^ 2 * 2 * √(Us ^ 2 + 16 * ts ^ 2) / (√(Us ^ 2 + 16 * ts ^ 2) + Us) := by
  grind

end ApproachToMagneticSaturationInThe
